import Mathlib

/-!
# Electron flux in a transistor base with a graded gap

Electrons cross the p-type base of an npn transistor in steady state. The base is isothermal, electrons are nondegenerate, the hole quasi-Fermi level is flat, and nothing recombines. x is the position from the emitter side.

The first theorem uses dimensionless sample profiles, with energies in units of kT and measured from the hole quasi-Fermi level. At x, Ncx is the conduction-band effective density of states, ecx the conduction-band edge, px the hole density, ni2x the square of the effective intrinsic density, fq the electron quasi-Fermi level and nx the electron density.

The second theorem concerns a gap that falls linearly toward the collector, with uniform hole density, density of states and valence-band parameters. W is the base width, D the uniform electron diffusion coefficient, a the total gap drop divided by kT, Gam the electron flux toward +x, and ng the electron density at x.
-/

open Real

namespace ElectronFluxInATransistorBase

/-- For the sample profiles Ncx = 1 + x, ecx = cos x, px = 2 + x² and fq = x², the electron density times the x-derivative of the electron quasi-Fermi level equals ni2x/px times the x-derivative of the exponential of that level. -/
theorem quasi_fermi_gradient_form_for_sample_profiles (x Ncx ecx px ni2x fq nx : ℝ) (hx : 0 < x) (eNcx : Ncx = 1 + x) (eecx : ecx = cos x)
    (epx : px = 2 + x ^ 2) (eni2x : ni2x = Ncx * px * exp (-ecx)) (efq : fq = x ^ 2)
    (enx : nx = Ncx * exp (fq - ecx)) :
    nx * deriv (fun x ↦ x ^ 2) x = ni2x / px * deriv (fun x ↦ exp (x ^ 2)) x := by
  subst enx efq eni2x epx eecx eNcx
  have hder1 : HasDerivAt (fun x ↦ x ^ 2) _ x :=
    (hasDerivAt_id' _).fun_pow 2
  have hder2 : HasDerivAt (fun x ↦ exp (x ^ 2)) _ x :=
    ((hasDerivAt_id' _).fun_pow 2).exp
  rw [hder1.deriv, hder2.deriv]
  simp only [Real.exp_add, Real.exp_sub, Real.exp_neg]
  field_simp

/-- The electron density Gam·W/(a·D)·(1 − exp(−a(1 − x/W))) satisfies the drift-diffusion equation of the linearly graded base: diffusion and the push from the band-edge slope add up to the flux Gam. -/
theorem graded_base_density_gives_flux (x a W D Gam ng : ℝ) (hx : 0 < x) (ha : 0 < a) (hW : 0 < W) (hD : 0 < D) (hGam : 0 < Gam)
    (eng : ng = Gam * W / (a * D) * (1 - exp ((-a) * (1 - x / W)))) :
    (-D) * (deriv (fun x ↦ Gam * W / (a * D) * (1 - exp ((-a) * (1 - x / W)))) x - a * ng / W) = Gam := by
  subst eng
  have hder : HasDerivAt (fun x ↦ Gam * W / (a * D) * (1 - exp ((-a) * (1 - x / W)))) _ x :=
    (((((hasDerivAt_id' _).div_const W).const_sub 1).const_mul (-a)).exp.const_sub 1).const_mul (Gam * W / (a * D))
  rw [hder.deriv]
  field_simp
  ring

end ElectronFluxInATransistorBase
